import Mathlib

/-!
# Free energy of a conducting nucleus in an insulating film

A perfectly conducting phase nucleates in a linear dielectric film. The interface costs sg > 0 per area, and conversion releases m > 0 per volume. The first nucleus is a sphere without field.

The second is a needle in a field E at fixed electrode voltage: half of a slender prolate spheroid standing on one electrode, short compared with the film thickness, with base radius Rr and height hh. Its contact with the electrode costs no extra interface energy. Its free energy, voltage source included, is k·hh − C·hh³/lam, with lam = ln(2·hh/Rr) − 1 and C = πεE²/3, where ε is the film's absolute permittivity. Here k > 0 is the needle's interface energy minus the released volume energy, divided by hh. At fixed Rr, the derivative of the free energy with respect to height vanishes when C = k·lam²/(hh²·(3·lam − 1)), the form in which C enters the theorem.
-/

open Real

namespace FreeEnergyOfAConductingNucleus

/-- At radius 2·sg/m, the free energy of a spherical nucleus without field is 16π·sg³/(3·m²). -/
theorem sphere_free_energy_at_critical_radius (sg m : ℝ) (hsg : 0 < sg) (hm : 0 < m) :
    4 * π * (2 * sg / m) ^ 2 * sg - 4 * π / 3 * (2 * sg / m) ^ 3 * m = 16 * π * sg ^ 3 / (3 * m ^ 2) := by
  field_simp
  ring

/-- With C at the value that makes the needle's free energy stationary at height hh, this free energy equals k·hh·(2·lam − 1)/(3·lam − 1). -/
theorem needle_free_energy_at_stationary_height (k Rr hh lam : ℝ) (hk : 0 < k) (hRr : 0 < Rr) (hhh : 0 < hh)
    (hne : log (2 * hh / Rr) - 1 ≠ 0) (hne1 : hh ^ 2 * (3 * lam - 1) ≠ 0)
    (hne2 : 3 * lam - 1 ≠ 0) (elam : lam = log (2 * hh / Rr) - 1) :
    k * hh - k * lam ^ 2 / (hh ^ 2 * (3 * lam - 1)) * hh ^ 3 / (log (2 * hh / Rr) - 1) = k * hh * (2 * lam - 1) / (3 * lam - 1) := by
  subst elam
  grind

end FreeEnergyOfAConductingNucleus
